import Mathlib

/-!
# Silicon monoxide pressure over silica and silicon carbide in a closed cavity

Pure solids form ideal gases in a closed, initially evacuated cavity of volume V: 2SiO₂ + SiC ⇌ 3SiO + CO. m1 and m2 are the chemical potentials of SiO₂ and SiC, and l is the carbon potential; silicon then has potential m2−l and oxygen (m1−(m2−l))/2. A gas's assigned potential η sums those of its atoms. Its trial pressure is p°·exp((η−μ°)/RT), with standard pressure p° and standard potential μ°.

In the Helmholtz identity, w is (η−μ°)/RT. In the total-pressure slope, w is the carbon potential's shift divided by RT, and qs, qc are the SiO and CO trial pressures at w=0.

t is the temperature T, rg the gas constant R, and dh, ds the temperature-independent standard reaction enthalpy and entropy. The equilibrium pressure p_SiO = (3K)^(1/4)·p°, with ln K = −(dh−t·ds)/(rg·t), is taken as given.
-/

open Real

namespace SiliconMonoxidePressureOverSilicaAnd

/-- With the potentials of both solids fixed, the potential assigned to SiO, the sum of the silicon and oxygen potentials, has derivative −1/2 with respect to the carbon potential. -/
theorem sio_potential_slope_in_carbon_potential (l m1 m2 : ℝ) :
    deriv (fun l ↦ m2 - l + (m1 - (m2 - l)) / 2) l = (-1) / 2 := by
  have hder : HasDerivAt (fun l ↦ m2 - l + (m1 - (m2 - l)) / 2) _ l :=
    ((hasDerivAt_id' _).const_sub m2).fun_add ((((hasDerivAt_id' _).const_sub m2).const_sub m1).div_const 2)
  rw [hder.deriv]
  ring

/-- With the potentials of both solids fixed, the potential assigned to CO, the sum of the carbon and oxygen potentials, has derivative 3/2 with respect to the carbon potential. -/
theorem co_potential_slope_in_carbon_potential (l m1 m2 : ℝ) :
    deriv (fun l ↦ l + (m1 - (m2 - l)) / 2) l = 3 / 2 := by
  have hder : HasDerivAt (fun l ↦ l + (m1 - (m2 - l)) / 2) _ l :=
    (hasDerivAt_id' _).fun_add ((((hasDerivAt_id' _).const_sub m2).const_sub m1).div_const 2)
  rw [hder.deriv]
  ring

/-- For an ideal gas at pressure x·p°, the Helmholtz energy minus η times the amount of gas is x(ln x − 1) − w·x in units of p°V. At the trial pressure, x = exp w, this expression equals −exp w. -/
theorem helmholtz_term_at_trial_pressure (w : ℝ) :
    exp w * (log (exp w) - 1) - w * exp w = -exp w := by
  simp
  ring

/-- The total trial pressure qs·exp(−w/2) + qc·exp(3w/2), with qs and qc positive, has derivative (3·qc − qs)/2 with respect to the reduced carbon potential shift w at w = 0. -/
theorem total_trial_pressure_slope (qs qc : ℝ) (hqs : 0 < qs) (hqc : 0 < qc) :
    deriv (fun w ↦ qs * exp ((-w) / 2) + qc * exp (3 * w / 2)) 0 = (3 * qc - qs) / 2 := by
  have hder : HasDerivAt (fun w ↦ qs * exp ((-w) / 2) + qc * exp (3 * w / 2)) _ 0 :=
    (((hasDerivAt_id' _).fun_neg.div_const 2).exp.const_mul qs).fun_add ((((hasDerivAt_id' _).const_mul 3).div_const 2).exp.const_mul qc)
  rw [hder.deriv]
  simp
  ring

/-- For positive t, dh, ds and rg, the expression (ln 3 + ln K)/4 for ln(p_SiO/p°) has temperature derivative dh/(4·rg·t²), the van 't Hoff form with a quarter of the reaction enthalpy. -/
theorem log_sio_pressure_temperature_slope (t dh ds rg : ℝ) (ht : 0 < t) (hdh : 0 < dh) (hds : 0 < ds) (hrg : 0 < rg) :
    deriv (fun t ↦ (log 3 - (dh - t * ds) / (rg * t)) / 4) t = dh / (4 * rg * t ^ 2) := by
  have hder : HasDerivAt (fun t ↦ (log 3 - (dh - t * ds) / (rg * t)) / 4) _ t :=
    (((((hasDerivAt_id' _).mul_const ds).const_sub dh).fun_div ((hasDerivAt_id' _).const_mul rg) (by positivity)).const_sub (log 3)).div_const 4
  rw [hder.deriv]
  field_simp
  ring

end SiliconMonoxidePressureOverSilicaAnd
